import Mathlib

/-!
# Occupancy of a cavity that holds at most one particle

Identical classical particles with hard-core diameter σ occupy a cavity in which any two points open to their centres are less than σ apart, so it holds at most one particle. The cavity is in equilibrium with a reservoir of temperature T and activity z, whose particles do not interact with those inside. With an external potential V bounded in the cavity, v = ∫ exp(−V/(k_B T)) d³r is the Boltzmann-weighted cavity volume. The grand partition function is then Ξ = 1 + zv, and the mean occupancy is η = zv/(1 + zv). These expressions are taken as given. In the theorems, q is the dimensionless product zv, y is a prescribed value of the mean occupancy η (physically 0 < y < 1), log is the natural logarithm, and derivatives are taken with respect to q.
-/

open Real

namespace OccupancyOfACavityThatHolds

/-- For q > 0, q times the derivative of ln Ξ = ln(1 + q) with respect to q equals the mean occupancy q/(1 + q). -/
theorem mean_occupancy_from_log_partition_function (q : ℝ) (hq : 0 < q) :
    q * deriv (fun q ↦ log (1 + q)) q = q / (1 + q) := by
  have hder : HasDerivAt (fun q ↦ log (1 + q)) _ q :=
    ((hasDerivAt_id' _).const_add 1).log (by positivity)
  rw [hder.deriv]
  ring

/-- For q > 0, the mean occupancy η = q/(1 + q) satisfies q dη/dq = η(1 − η). -/
theorem occupancy_response_eq_occupancy_mul_one_sub_occupancy (q : ℝ) (hq : 0 < q) :
    q * deriv (fun q ↦ q / (1 + q)) q = q / (1 + q) * (1 - q / (1 + q)) := by
  have hder : HasDerivAt (fun q ↦ q / (1 + q)) _ q :=
    (hasDerivAt_id' _).fun_div ((hasDerivAt_id' _).const_add 1) (by positivity)
  rw [hder.deriv]
  field_simp

/-- For y > 0 with 1 − y and 1 + y/(1 − y) nonzero, inserting q = y/(1 − y) into the mean occupancy q/(1 + q) returns y. -/
theorem activity_volume_product_for_prescribed_occupancy (y : ℝ) (hy : 0 < y) (hne : 1 + y / (1 - y) ≠ 0) (hne1 : 1 - y ≠ 0) :
    y / (1 - y) / (1 + y / (1 - y)) = y := by
  field_simp
  ring

end OccupancyOfACavityThatHolds
